import Mathlib

/-!
# Virial coefficients from cluster integrals and the cancellation of reducible graphs

A dilute classical gas has a stable pair potential u with integrable Mayer function f = exp(−βu)−1, where β = 1/kT. In the activity z, pressure and density obey βP = Σbₗzˡ and ρ = Σl·bₗzˡ, with b₁ = 1. Both p2, p3, p4 and g2, g3, g4 denote the cluster integrals b₂, b₃, b₄. Inversion gives z = ρ+c2·ρ²+c3·ρ³+… and βP/ρ = 1+V2·ρ+V3·ρ²+V4·ρ³+…, with virial coefficients V2, V3, V4.

A graph's weight integrates the product of f over its bonds, with one vertex fixed; l!·bₗ sums the weights of connected graphs on l labelled vertices. The single bond has weight av, the triangle tv, and the four-vertex rings with zero, one and two diagonals s4, s5, s6. S4 is the total weight of irreducible four-vertex graphs (connected, without cut vertex). The inversion formulas and graph expansions are taken as given.
-/

open Real

namespace VirialCoefficientsFromClusterIntegralsAnd

/-- With c2 = −2·p2 and c3 = 8·p2² − 3·p3, the combination 2·c3 + c2², which is the coefficient of ρ⁴ in z², equals 20·p2² − 6·p3. -/
theorem fourth_order_coefficient_of_squared_activity (p2 p3 c2 c3 : ℝ) (ec2 : c2 = (-2) * p2) (ec3 : c3 = 8 * p2 ^ 2 - 3 * p3) :
    2 * c3 + c2 ^ 2 = 20 * p2 ^ 2 - 6 * p3 := by
  subst ec3 ec2
  ring

/-- If the virial coefficients are V2 = −p2 and V3 = 4·p2² − 2·p3, the third cluster integral is p3 = 2·V2² − V3/2. -/
theorem third_cluster_integral_from_virial_coefficients (p2 p3 V2 V3 : ℝ) (eV2 : V2 = -p2) (eV3 : V3 = 4 * p2 ^ 2 - 2 * p3) :
    2 * V2 ^ 2 - V3 / 2 = p3 := by
  subst eV3 eV2
  ring

/-- If the virial coefficients are V2 = −p2, V3 = 4·p2² − 2·p3 and V4 = −20·p2³ + 18·p2·p3 − 3·p4, the fourth cluster integral is p4 = −16·V2³/3 + 3·V2·V3 − V4/3. -/
theorem fourth_cluster_integral_from_virial_coefficients (p2 p3 p4 V2 V3 V4 : ℝ) (eV2 : V2 = -p2) (eV3 : V3 = 4 * p2 ^ 2 - 2 * p3)
    (eV4 : V4 = (-20) * p2 ^ 3 + 18 * p2 * p3 - 3 * p4) :
    (-16) * V2 ^ 3 / 3 + 3 * V2 * V3 - V4 / 3 = p4 := by
  subst eV4 eV3 eV2
  ring

/-- With g2 = av/2 and g3 = (3·av² + tv)/6, the expression 4·g2² − 2·g3 for the third virial coefficient equals −tv/3. The three two-bond chains, each of weight av², cancel, and only the triangle remains. -/
theorem chains_cancel_in_third_virial_coefficient (av tv g2 g3 : ℝ) (eg2 : g2 = av / 2) (eg3 : g3 = (3 * av ^ 2 + tv) / 6) :
    4 * g2 ^ 2 - 2 * g3 = (-tv) / 3 := by
  subst eg3 eg2
  ring

/-- With g2 = av/2, g3 = (3·av² + tv)/6 and g4 = (16·av³ + 12·av·tv + S4)/24, the expression −20·g2³ + 18·g2·g3 − 3·g4 for the fourth virial coefficient equals −S4/8, where S4 = 3·s4 + 6·s5 + s6. The terms in av³ (trees) and av·tv (triangles with a tail) cancel. -/
theorem reducible_graphs_cancel_in_fourth_virial_coefficient (av tv s4 s5 s6 S4 g2 g3 g4 : ℝ) (eS4 : S4 = 3 * s4 + 6 * s5 + s6) (eg2 : g2 = av / 2)
    (eg3 : g3 = (3 * av ^ 2 + tv) / 6) (eg4 : g4 = (16 * av ^ 3 + 12 * av * tv + S4) / 24) :
    (-20) * g2 ^ 3 + 18 * g2 * g3 - 3 * g4 = (-S4) / 8 := by
  subst eg4 eg3 eg2 eS4
  ring

end VirialCoefficientsFromClusterIntegralsAnd
